import Mathlib

/-!
# Gate voltage and subband filling in a two-dimensional electron gas

A two-dimensional electron gas with grounded contacts lies above a metal back gate, separated from it by an insulating, linearly responding buffer. The structure is laterally uniform, fixed charges and polarisation do not depend on bias, and the displacement above the surface is zero. The electrons occupy one isotropic, parabolic, spin-degenerate subband at zero temperature, whose edge follows the electrostatic energy of the channel at a constant offset.

Here n is the sheet density of electrons, nz its value at zero gate voltage, q the elementary charge, hb the reduced Planck constant ħ and m the effective mass. thn is the Fermi energy above the subband edge at density n. Cs is the buffer capacitance per area, and Cqs = q²m/(πħ²) is the quantum capacitance per area. The gate voltage at density n is q(n − nz)/Cs + (πħ²n/m − πħ²nz/m)/q.
-/

open Real

namespace GateVoltageAndSubbandFillingIn

/-- For the Fermi wave number √(2πn), the kinetic energy ħ²k²/(2m) equals the Fermi energy πħ²n/m. -/
theorem fermi_energy_from_fermi_wave_number (n hb m thn : ℝ) (hn : 0 < n) (hhb : 0 < hb) (hm : 0 < m)
    (ethn : thn = π * hb ^ 2 * n / m) :
    hb ^ 2 * (√(2 * π * n)) ^ 2 / (2 * m) = thn := by
  subst ethn
  rw [Real.sq_sqrt (by positivity)]
  ring

/-- At zero electron density, the gate voltage equals −q·nz times the sum of the reciprocal buffer and quantum capacitances. -/
theorem pinch_off_voltage_with_subband_filling (q nz hb m Cs Cqs : ℝ) (hq : 0 < q) (hnz : 0 < nz) (hhb : 0 < hb) (hm : 0 < m)
    (hCs : 0 < Cs) (eCqs : Cqs = q ^ 2 * m / (π * hb ^ 2)) :
    q * (0 - nz) / Cs + (π * hb ^ 2 * 0 / m - π * hb ^ 2 * nz / m) / q = (-q) * nz * (1 / Cs + 1 / Cqs) := by
  subst eCqs
  field_simp
  ring

/-- The reciprocal of the derivative of the gate voltage with respect to the electron density equals the series combination of the buffer and quantum capacitances, divided by the elementary charge. -/
theorem inverse_voltage_slope_eq_series_capacitance_div_charge (q n nz hb m Cs Cqs : ℝ) (hq : 0 < q) (hn : 0 < n) (hnz : 0 < nz) (hhb : 0 < hb)
    (hm : 0 < m) (hCs : 0 < Cs)
    (hne : deriv (fun n ↦ q * (n - nz) / Cs + (π * hb ^ 2 * n / m - π * hb ^ 2 * nz / m) / q) n ≠ 0)
    (eCqs : Cqs = q ^ 2 * m / (π * hb ^ 2)) :
    1 / deriv (fun n ↦ q * (n - nz) / Cs + (π * hb ^ 2 * n / m - π * hb ^ 2 * nz / m) / q) n = Cs * Cqs / (q * (Cs + Cqs)) := by
  subst eCqs
  have hder : HasDerivAt (fun n ↦ q * (n - nz) / Cs + (π * hb ^ 2 * n / m - π * hb ^ 2 * nz / m) / q) _ n :=
    ((((hasDerivAt_id' _).sub_const nz).const_mul q).div_const Cs).fun_add (((((hasDerivAt_id' _).const_mul (π * hb ^ 2)).div_const m).sub_const (π * hb ^ 2 * nz / m)).div_const q)
  rw [hder.deriv]
  field_simp
  ring

end GateVoltageAndSubbandFillingIn
